import Mathlib

/-!
# Free energy of a disc-shaped interstitial cluster in silicon

A flat circular cluster of self-interstitials forms in crystalline silicon at fixed temperature and pressure. It draws on a large reservoir of dilute dissolved interstitials, so their chemical potential mu, measured relative to an atom of the bulk crystal, stays constant. Ls is the rim free energy per length, gs the fault free energy per area of disc and ss the number of interstitials per area; all three are constant. Ds = ss·mu − gs is the net driving force per area. Gr = 2π·Ls·r − π·Ds·r² is the free energy of forming a disc of radius r. rs = Ls/Ds is the stationary point of this free energy, and for Ds > 0 it is the critical radius. Dp is the net driving force per area where it is taken as positive, for a square cluster with the same rim free energy Ls.
-/

open Real

namespace FreeEnergyOfADiscShaped

/-- The free energy of forming a disc of radius r equals π·Ls²/Ds minus π·Ds times the square of the difference between r and rs. -/
theorem disc_free_energy_eq_barrier_minus_square (r Ls gs ss mu Ds Gr rs : ℝ) (hr : 0 < r) (hLs : 0 < Ls) (hgs : 0 < gs) (hss : 0 < ss)
    (hmu : 0 < mu) (hne : Ds ≠ 0) (eDs : Ds = ss * mu - gs)
    (eGr : Gr = 2 * π * Ls * r - π * Ds * r ^ 2) (ers : rs = Ls / Ds) :
    Gr = π * Ls ^ 2 / Ds - π * Ds * (r - rs) ^ 2 := by
  subst ers eGr eDs
  field_simp
  ring

/-- The derivative of the barrier expression π·Ls²/Ds with respect to the chemical potential mu is minus the number of interstitials in a disc of radius rs. -/
theorem deriv_barrier_by_chemical_potential_eq_neg_critical_size (Ls gs ss mu Ds rs : ℝ) (hLs : 0 < Ls) (hgs : 0 < gs) (hss : 0 < ss) (hmu : 0 < mu)
    (hne : Ds ≠ 0) (hne1 : ss * mu - gs ≠ 0) (eDs : Ds = ss * mu - gs) (ers : rs = Ls / Ds) :
    deriv (fun mu ↦ π * Ls ^ 2 / (ss * mu - gs)) mu = (-π) * ss * rs ^ 2 := by
  subst ers eDs
  have hder : HasDerivAt (fun mu ↦ π * Ls ^ 2 / (ss * mu - gs)) _ mu :=
    (hasDerivAt_const _ (π * Ls ^ 2)).fun_div (((hasDerivAt_id' _).const_mul ss).sub_const gs) hne1
  rw [hder.deriv]
  field_simp
  ring

/-- A square cluster with side length 2·Ls/Dp has the formation free energy 4·Ls²/Dp. -/
theorem square_cluster_free_energy_at_critical_side (Ls Dp : ℝ) (hLs : 0 < Ls) (hDp : 0 < Dp) :
    4 * Ls * (2 * Ls / Dp) - Dp * (2 * Ls / Dp) ^ 2 = 4 * Ls ^ 2 / Dp := by
  field_simp
  ring

end FreeEnergyOfADiscShaped
